import Mathlib

/-!
# Proton and deuteron tunnelling in a model oxide: activation energy and heavy-atom mass

A proton or deuteron (L = H, D) hops between two oxygen atoms, whose approach costs energy E_m. It tunnels through a parabolic barrier of height E_L above E_m and base half-width a, with mass m_L = M_L + δ (atomic mass plus heavy-atom contribution). The semiclassical exponent is S_L = (πa/ħ)√(2m_L E_L), and c_L = S_L/E_L. For c_L k_BT < 1/2, dropping a small remainder, the rate is taken as k_L = A exp(−E_m/k_BT) exp(−S_L)/(1 − c_L k_BT), with A independent of temperature and isotope. As T → 0, ln(k_H/k_D) tends to Λ = S_D − S_H.

In the first theorem, b = 1/(k_BT), g = c_L and w = E_m. In the second, p = M_D, q = M_H, d = δ, v = 2E_D(πa/ħ)² and z = 2E_H(πa/ħ)², so √((p + d)v) = S_D and √((q + d)z) = S_H.
-/

open Real

namespace ProtonAndDeuteronTunnellingInA

/-- Minus the derivative with respect to 1/(k_BT) of −E_m/(k_BT) − ln(1 − c_L k_BT), the temperature-dependent part of ln k_L, equals E_m + c_L(k_BT)²/(1 − c_L k_BT). -/
theorem apparent_activation_energy (b g w : ℝ) (hb : 0 < b) (hg : 0 < g) (hw : 0 < w) (hne : 1 - g / b ≠ 0) :
    -deriv (fun b ↦ (-b) * w - log (1 - g / b)) b = w + g / b ^ 2 / (1 - g / b) := by
  have hder : HasDerivAt (fun b ↦ (-b) * w - log (1 - g / b)) _ b :=
    ((hasDerivAt_id' _).fun_neg.mul_const w).fun_sub ((((hasDerivAt_const _ g).fun_div (hasDerivAt_id' _) (by positivity)).const_sub 1).log hne)
  rw [hder.deriv]
  ring

/-- The derivative of the low-temperature plateau Λ = S_D − S_H with respect to the heavy-atom contribution δ to the tunnelling mass equals (S_D/m_D − S_H/m_H)/2. -/
theorem isotope_plateau_deriv_heavy_atom_mass (p q d v z : ℝ) (hp : 0 < p) (hq : 0 < q) (hd : 0 < d) (hv : 0 < v) (hz : 0 < z) :
    deriv (fun d ↦ √((p + d) * v) - √((q + d) * z)) d = (√((p + d) * v) / (p + d) - √((q + d) * z) / (q + d)) / 2 := by
  have hder : HasDerivAt (fun d ↦ √((p + d) * v) - √((q + d) * z)) _ d :=
    ((((hasDerivAt_id' _).const_add p).mul_const v).sqrt (by positivity)).fun_sub ((((hasDerivAt_id' _).const_add q).mul_const z).sqrt (by positivity))
  rw [hder.deriv]
  grind

end ProtonAndDeuteronTunnellingInA
